import Mathlib

/-!
# Current crowding in the contact ahead of a void under an Al trace

An Al trace feeds a solder bump through a thin resistive contact layer. A flat void spanning the full width carries no current, so all current enters the solder ahead of its tip. The solder face is taken as an equipotential. Currents count positive along the electron flow.

Here x is the distance from the void tip along the contact, ell the remaining contact length, ww the width of trace and pad, Ic the total current, and Rsh the sheet resistance of the trace. The crowding length is lam = √(r/Rsh), so the layer's specific resistance is r = Rsh·lam². All these quantities are positive, with x = 0 at the tip.

The current still in the trace is i(x) = Ic·sinh((ell − x)/lam)/sinh(ell/lam). The current density entering the solder is j(x), and U(x) = r·j(x) is the solder's potential minus the trace's.
-/

open Real

namespace CurrentCrowdingInTheContactAhead

/-- At the void tip, x = 0, the current i in the trace equals the total current Ic. -/
theorem trace_current_at_tip_eq_total_current (ell lam Ic : ℝ) (hell : 0 < ell) (hlam : 0 < lam) (hIc : 0 < Ic) :
    Ic * sinh ((ell - 0) / lam) / sinh (ell / lam) = Ic := by
  field_simp
  ring

/-- For x > 0, the current leaving the trace per unit contact area, −(di/dx)/ww, equals j(x) = Ic·cosh((ell − x)/lam)/(ww·lam·sinh(ell/lam)). -/
theorem contact_current_density_from_trace_current (x ell lam Ic ww : ℝ) (hx : 0 < x) (hell : 0 < ell) (hlam : 0 < lam) (hIc : 0 < Ic)
    (hww : 0 < ww) :
    (-deriv (fun x ↦ Ic * sinh ((ell - x) / lam) / sinh (ell / lam)) x) / ww = Ic * cosh ((ell - x) / lam) / (ww * lam * sinh (ell / lam)) := by
  have hder : HasDerivAt (fun x ↦ Ic * sinh ((ell - x) / lam) / sinh (ell / lam)) _ x :=
    ((((hasDerivAt_id' _).const_sub ell).div_const lam).sinh.const_mul Ic).div_const (sinh (ell / lam))
  rw [hder.deriv]
  ring

/-- For x > 0, the voltage U(x) = Rsh·lam²·j(x) across the contact layer satisfies Ohm's law in the trace, dU/dx = −Rsh·i(x)/ww. -/
theorem contact_voltage_satisfies_ohms_law_in_trace (x ell lam Ic ww Rsh : ℝ) (hx : 0 < x) (hell : 0 < ell) (hlam : 0 < lam) (hIc : 0 < Ic)
    (hww : 0 < ww) (hRsh : 0 < Rsh) :
    deriv (fun x ↦ Rsh * lam ^ 2 * Ic * cosh ((ell - x) / lam) / (ww * lam * sinh (ell / lam))) x = (-Rsh) * Ic * sinh ((ell - x) / lam) / (ww * sinh (ell / lam)) := by
  have hder : HasDerivAt (fun x ↦ Rsh * lam ^ 2 * Ic * cosh ((ell - x) / lam) / (ww * lam * sinh (ell / lam))) _ x :=
    ((((hasDerivAt_id' _).const_sub ell).div_const lam).cosh.const_mul (Rsh * lam ^ 2 * Ic)).div_const (ww * lam * sinh (ell / lam))
  rw [hder.deriv]
  field_simp

/-- At the void tip, the current density entering the solder is j(0) = Ic/(ww·lam·tanh(ell/lam)). -/
theorem contact_current_density_at_tip (ell lam Ic ww : ℝ) (hell : 0 < ell) (hlam : 0 < lam) (hIc : 0 < Ic) (hww : 0 < ww) :
    Ic * cosh ((ell - 0) / lam) / (ww * lam * sinh (ell / lam)) = Ic / (ww * lam * tanh (ell / lam)) := by
  simp only [Real.sinh_eq, Real.cosh_eq, Real.tanh_eq_sinh_div_cosh]
  field_simp
  ring

end CurrentCrowdingInTheContactAhead
